import Mathlib

/-!
# Circular orbits of a magnetic vortex core in a thin disc

A magnetic vortex core moves in a thin disc without damping, current or applied field. Its polarity p is +1 or −1 for a core pointing along +z or −z. With the core at (X, Y) from the disc centre, the harmonic restoring force is −κ(X, Y), and the equations of motion are −κX = −p·gy·dY/dtau and −κY = p·gy·dX/dtau. Here gy is the positive gyrotropic constant, tau the time and w = κ/gy the angular frequency, so the stiffness κ is gy·w. The orbit has radius a. Xs = a cos(w·tau) is the core's x coordinate for both polarities. Yp = a sin(w·tau) is its y coordinate for p = +1; for p = −1 the y coordinate is −Yp. Senses of rotation are as seen from +z.
-/

open Real

namespace CircularOrbitsOfAMagneticVortex

/-- On the counterclockwise orbit, the x component of the restoring force equals −gy times the core's velocity along y. This is the x equation of motion for polarity +1. -/
theorem counterclockwise_orbit_satisfies_x_equation_for_polarity_plus (a w tau gy Xs : ℝ) (ha : 0 < a) (hw : 0 < w) (htau : 0 < tau) (hgy : 0 < gy)
    (eXs : Xs = a * cos (w * tau)) :
    (-gy) * w * Xs = (-gy) * deriv (fun tau ↦ a * sin (w * tau)) tau := by
  subst eXs
  have hder : HasDerivAt (fun tau ↦ a * sin (w * tau)) _ tau :=
    ((hasDerivAt_id' _).const_mul w).sin.const_mul a
  rw [hder.deriv]
  ring

/-- On the counterclockwise orbit, the y component of the restoring force equals gy times the core's velocity along x. This is the y equation of motion for polarity +1. -/
theorem counterclockwise_orbit_satisfies_y_equation_for_polarity_plus (a w tau gy Yp : ℝ) (ha : 0 < a) (hw : 0 < w) (htau : 0 < tau) (hgy : 0 < gy)
    (eYp : Yp = a * sin (w * tau)) :
    (-gy) * w * Yp = gy * deriv (fun tau ↦ a * cos (w * tau)) tau := by
  subst eYp
  have hder : HasDerivAt (fun tau ↦ a * cos (w * tau)) _ tau :=
    ((hasDerivAt_id' _).const_mul w).cos.const_mul a
  rw [hder.deriv]
  ring

/-- On the clockwise orbit, the x component of the restoring force equals gy times the core's velocity along y. This is the x equation of motion for polarity −1. -/
theorem clockwise_orbit_satisfies_x_equation_for_polarity_minus (a w tau gy Xs : ℝ) (ha : 0 < a) (hw : 0 < w) (htau : 0 < tau) (hgy : 0 < gy)
    (eXs : Xs = a * cos (w * tau)) :
    (-gy) * w * Xs = gy * deriv (fun tau ↦ -(a * sin (w * tau))) tau := by
  subst eXs
  have hder : HasDerivAt (fun tau ↦ -(a * sin (w * tau))) _ tau :=
    (((hasDerivAt_id' _).const_mul w).sin.const_mul a).fun_neg
  rw [hder.deriv]
  ring

/-- On the clockwise orbit, the y component of the restoring force equals −gy times the core's velocity along x. This is the y equation of motion for polarity −1. -/
theorem clockwise_orbit_satisfies_y_equation_for_polarity_minus (a w tau gy Yp : ℝ) (ha : 0 < a) (hw : 0 < w) (htau : 0 < tau) (hgy : 0 < gy)
    (eYp : Yp = a * sin (w * tau)) :
    gy * w * Yp = (-gy) * deriv (fun tau ↦ a * cos (w * tau)) tau := by
  subst eYp
  have hder : HasDerivAt (fun tau ↦ a * cos (w * tau)) _ tau :=
    ((hasDerivAt_id' _).const_mul w).cos.const_mul a
  rw [hder.deriv]
  ring

end CircularOrbitsOfAMagneticVortex
